import Mathlib

/-!
# Density modes and fermion determinants on a ring

Free fermions occupy one chiral branch with linear dispersion on a ring of circumference L, with all deep levels filled. For a fermion at position X, the orbitals are powers of exp(2πiX/L), up to a common phase. The symbols x, y and u stand for this exponential for the first, second and third of the top fermions; here they are treated as positive real variables.

Occupation states become determinants, up to normalisation. For two top fermions, x − y is the ground state, x³ − y³ has the upper fermion raised by two levels, and x²y − xy² has both fermions raised by one level. The density mode that raises one fermion by n levels acts as multiplication by the n-th power sum, which is xⁿ + yⁿ for two fermions.
-/

open Real

namespace DensityModesAndFermionDeterminantsOn

/-- Multiplying the two-fermion ground-state determinant by the square of the first power sum gives the sum of two determinants: the one with the upper fermion raised by two levels and the one with both fermions raised by one. -/
theorem first_power_sum_sq_mul_ground_state_eq_add (x y : ℝ) (hx : 0 < x) (hy : 0 < y) :
    (x + y) ^ 2 * (x - y) = x ^ 3 - y ^ 3 + (x ^ 2 * y - x * y ^ 2) := by
  ring

/-- Multiplying the two-fermion ground-state determinant by the second power sum gives the determinant with the upper fermion raised by two levels minus the one with both fermions raised by one. -/
theorem second_power_sum_mul_ground_state_eq_sub (x y : ℝ) (hx : 0 < x) (hy : 0 < y) :
    (x ^ 2 + y ^ 2) * (x - y) = x ^ 3 - y ^ 3 - (x ^ 2 * y - x * y ^ 2) := by
  ring

/-- This is Newton's identity of degree three in three variables. It expresses three times the product xyu through the power sums and the elementary symmetric polynomials of degrees one and two. -/
theorem newton_identity_degree_three (x y u : ℝ) (hx : 0 < x) (hy : 0 < y) (hu : 0 < u) :
    3 * x * y * u = (x * y + y * u + x * u) * (x + y + u) - (x + y + u) * (x ^ 2 + y ^ 2 + u ^ 2) + (x ^ 3 + y ^ 3 + u ^ 3) := by
  ring

end DensityModesAndFermionDeterminantsOn
